import Mathlib

/-!
# Electron paths in a metal line with diffuse walls

A long rectangular metal line carries a current in a weak, static electric field along its axis. Scattering inside the metal is described by a relaxation time, and the walls scatter electrons elastically and fully diffusely. For a fixed point and electron velocity, the path is followed backward, against the velocity, to the wall. The backward distance from the point is s, Lw is the full distance from the point back to the wall, measured in three dimensions, and la is the bulk mean free path. The deviation of the electron distribution from the Fermi function is gpath at distance s and gb in the bulk metal, with gb taken positive. At a fixed Fermi sphere, the contribution of a path to the conductivity of the line depends on la through the factor la·(1 − exp(−Lw/la)).
-/

open Real

namespace ElectronPathsInAMetalLine

/-- The deviation gpath = gb·(1 − exp((s − Lw)/la)) satisfies the linearized Boltzmann equation along the backward path: its derivative with respect to s is (gpath − gb)/la. -/
theorem path_deviation_satisfies_boltzmann_equation (s Lw la gb gpath : ℝ) (hs : 0 < s) (hLw : 0 < Lw) (hla : 0 < la) (hgb : 0 < gb)
    (egpath : gpath = gb * (1 - exp ((s - Lw) / la))) :
    deriv (fun s ↦ gb * (1 - exp ((s - Lw) / la))) s = (gpath - gb) / la := by
  subst egpath
  have hder : HasDerivAt (fun s ↦ gb * (1 - exp ((s - Lw) / la))) _ s :=
    ((((hasDerivAt_id' _).sub_const Lw).div_const la).exp.const_sub 1).const_mul gb
  rw [hder.deriv]
  ring

/-- At the wall, where s = Lw, the deviation gb·(1 − exp((s − Lw)/la)) from the Fermi function is zero. -/
theorem path_deviation_vanishes_at_wall (Lw la gb : ℝ) (hLw : 0 < Lw) (hla : 0 < la) (hgb : 0 < gb) :
    gb * (1 - exp ((Lw - Lw) / la)) = 0 := by
  norm_num

/-- The derivative of the conductivity factor la·(1 − exp(−Lw/la)) with respect to the bulk mean free path la, at fixed Lw, is 1 − (1 + Lw/la)·exp(−Lw/la). -/
theorem path_conductivity_factor_derivative_in_mean_free_path (Lw la : ℝ) (hLw : 0 < Lw) (hla : 0 < la) :
    deriv (fun la ↦ la * (1 - exp ((-Lw) / la))) la = 1 - (1 + Lw / la) * exp ((-Lw) / la) := by
  have hder : HasDerivAt (fun la ↦ la * (1 - exp ((-Lw) / la))) _ la :=
    (hasDerivAt_id' _).fun_mul (((hasDerivAt_const _ (-Lw)).fun_div (hasDerivAt_id' _) (by positivity)).exp.const_sub 1)
  rw [hder.deriv]
  field_simp
  ring

end ElectronPathsInAMetalLine
